import Mathlib

/-!
# Resistance of a metal nanocontact: response to scattering and to hole size

Two pieces of the same degenerate metal, with a spherical parabolic band, touch through a circular hole of radius a in a thin insulating film. The electron mean free path is l. The product kap = ρl, with ρ the resistivity, depends on electron density but not on scattering. As a premise, the contact resistance is interpolated as the sum of the diffusive Maxwell part, kap/(2al), and the ballistic Sharvin part, 4·kap/(3πa²). Rs denotes this total resistance before any change, not the Sharvin part alone. The number xs = 3πa/(8l) is the initial radius divided by the crossover radius 8l/(3π), at which the two parts are equal. The factor y describes a change in scattering: l becomes l/y at fixed kap, so the resistivity is multiplied by y. The quantities a, l, kap and y are positive.
-/

open Real

namespace ResistanceOfAMetalNanocontactResponse

/-- Dividing the mean free path by y at fixed hole radius and fixed kap multiplies the sum of the Maxwell and Sharvin resistances by (1 + y·xs)/(1 + xs). -/
theorem resistance_ratio_when_mean_free_path_is_rescaled (a l kap y Rs xs : ℝ) (ha : 0 < a) (hl : 0 < l) (hkap : 0 < kap) (hy : 0 < y)
    (eRs : Rs = kap * (1 / (2 * a * l) + 4 / (3 * π * a ^ 2)))
    (exs : xs = 3 * π * a / (8 * l)) :
    kap * (1 / (2 * a * (l / y)) + 4 / (3 * π * a ^ 2)) / Rs = (1 + y * xs) / (1 + xs) := by
  subst exs eRs
  field_simp
  ring

/-- Halving the hole radius at fixed mean free path and fixed kap multiplies the sum of the Maxwell and Sharvin resistances by (4 + 2·xs)/(1 + xs). -/
theorem resistance_ratio_when_hole_radius_is_halved (a l kap Rs xs : ℝ) (ha : 0 < a) (hl : 0 < l) (hkap : 0 < kap)
    (eRs : Rs = kap * (1 / (2 * a * l) + 4 / (3 * π * a ^ 2)))
    (exs : xs = 3 * π * a / (8 * l)) :
    kap * (1 / (2 * (a / 2) * l) + 4 / (3 * π * (a / 2) ^ 2)) / Rs = (4 + 2 * xs) / (1 + xs) := by
  subst exs eRs
  field_simp
  ring

end ResistanceOfAMetalNanocontactResponse
